import Mathlib

/-!
# Recoil counts in a hard-sphere collision cascade

A primary recoil of energy En starts a cascade in an infinite, dilute, random medium of identical classical hard spheres. Collisions are binary and elastic, struck atoms start at rest, and no energy is lost to binding or electrons, so each energy transfer is uniformly distributed between zero and the projectile's energy. Er is the initial energy of an atom set in motion, and U is a counting threshold on that energy; in the model both lie below En.

The following results of the model are taken as given. The recoil density, the mean number of atoms set in motion per unit Er (primary excluded), is F = En/Er². The density of direct recoils, those struck by the primary itself, is 1/Er. The mean number of recoils with initial energy above U is N = En/U − 1.
-/

open Real

namespace RecoilCountsInAHardSphere

/-- At fixed recoil energy Er, the recoil density F = En/Er² satisfies the differential equation En · ∂F/∂En = F. -/
theorem recoil_density_satisfies_scaling_equation (En Er : ℝ) (hEn : 0 < En) (hEr : 0 < Er) :
    En * deriv (fun En ↦ En / Er ^ 2) En = En / Er ^ 2 := by
  have hder : HasDerivAt (fun En ↦ En / Er ^ 2) _ En :=
    (hasDerivAt_id' _).div_const (Er ^ 2)
  rw [hder.deriv]
  ring

/-- The ratio of the direct recoil density 1/Er to the total recoil density En/Er² is Er/En. -/
theorem direct_share_of_recoil_density (En Er : ℝ) (hEn : 0 < En) (hEr : 0 < Er) :
    1 / Er / (En / Er ^ 2) = Er / En := by
  field_simp

/-- The relative deviation of the recoil number N = En/U − 1 from En/U is −U/En. -/
theorem recoil_number_relative_deviation_from_energy_ratio (En U : ℝ) (hEn : 0 < En) (hU : 0 < U) :
    (En / U - 1 - En / U) / (En / U) = (-U) / En := by
  field_simp
  ring

end RecoilCountsInAHardSphere
